import Mathlib

/-!
# Evaporating droplet: vapor flux, saturated density and heat balance

A spherical droplet of radius r evaporates into a gas. Its vapor is ideal, diffuses steadily with coefficient Ds, and crosses the surface by the Hertz–Knudsen law with mass accommodation coefficient aa and mean molecular speed cs; jj is the outward molecular flux. Conducted heat supplies the constant latent heat ℓ per molecule.

In the Fick flux, x is distance from the center and dn is the vapor density just outside the surface minus the distant density. In the series-resistance flux, dn is the saturated density at the droplet's temperature minus the distant density.

In the saturated-density slope, x is temperature, B = ℓ/k_B, and nx is the Clausius–Clapeyron saturated density up to a constant factor.

In the heat balance, w = 4·Ds/(aa·cs) and y = K/h (gas conductivity over surface heat-transfer coefficient) are the radii where continuum and surface resistances are equal, for mass and heat respectively.
-/

open Real

namespace EvaporatingDropletVaporFluxSaturatedDensity

/-- For the excess vapor density profile dn·r/x, the outward Fick flux at the surface x = r equals Ds·dn/r. -/
theorem fick_flux_at_droplet_surface (r Ds dn : ℝ) (hr : 0 < r) (hDs : 0 < Ds) (hdn : 0 < dn) :
    (-Ds) * deriv (fun x ↦ dn * r / x) r = Ds * dn / r := by
  have hder : HasDerivAt (fun x ↦ dn * r / x) _ r :=
    (hasDerivAt_const _ (dn * r)).fun_div (hasDerivAt_id' _) (by positivity)
  rw [hder.deriv]
  field_simp
  ring

/-- Let jj be the density deficit dn divided by the sum of the diffusion resistance r/Ds and the kinetic resistance 4/(aa·cs). Then jj equals the Hertz–Knudsen flux driven by what remains of dn after the diffusive drop jj·r/Ds is subtracted. -/
theorem series_resistance_flux_satisfies_hertz_knudsen (r Ds aa cs dn jj : ℝ) (hr : 0 < r) (hDs : 0 < Ds) (haa : 0 < aa) (hcs : 0 < cs)
    (hdn : 0 < dn) (ejj : jj = dn / (r / Ds + 4 / (aa * cs))) :
    aa * cs / 4 * (dn - jj * r / Ds) = jj := by
  subst ejj
  field_simp
  ring

/-- The derivative of the saturated density nx = exp(−B/x)/x with respect to the temperature x is nx·(B/x − 1)/x. -/
theorem saturated_density_temperature_slope (x B nx : ℝ) (hx : 0 < x) (hB : 0 < B) (enx : nx = exp ((-B) / x) / x) :
    deriv (fun x ↦ exp ((-B) / x) / x) x = nx * (B / x - 1) / x := by
  subst enx
  have hder : HasDerivAt (fun x ↦ exp ((-B) / x) / x) _ x :=
    ((hasDerivAt_const _ (-B)).fun_div (hasDerivAt_id' _) (by positivity)).exp.fun_div (hasDerivAt_id' _) (by positivity)
  rw [hder.deriv]
  field_simp
  ring

/-- If the ratio g = (r + y)/(r + w) that appears in the heat balance differs from 1, the droplet radius satisfies r + w = (y − w)/(g − 1). -/
theorem radius_in_terms_of_heat_balance_ratio (y r w : ℝ) (hy : 0 < y) (hr : 0 < r) (hw : 0 < w) (hne : (r + y) / (r + w) - 1 ≠ 0) :
    (y - w) / ((r + y) / (r + w) - 1) = r + w := by
  grind

end EvaporatingDropletVaporFluxSaturatedDensity
